import Mathlib

/-!
# Surface field and band-to-band generation under a gate–drain overlap

A planar gate on a charge-free oxide (thickness t_ox, permittivity ε_ox) depletes an n-type drain (uniform donor density N, permittivity ε_s) without forming an inversion layer. Let V be the drain–gate voltage measured from flat band, q the elementary charge, L = ε_s·t_ox/ε_ox and V₀ = qNL²/ε_s. Then v = V/V₀ is the scaled voltage and yv = F_s·L/V₀ the scaled surface field, F_s being the field magnitude at the semiconductor surface. In the depletion approximation, the oxide drops V₀·yv and the drain V₀·yv²/2.

The generation rate for direct two-band tunnelling across the gap E_g in a uniform field F is taken as G = AF²·exp(−F₀/F), with positive, field-independent A and F₀. With F_N = √(2NE_g/ε_s), the scaled field is x = F/F_N, and sn = F₀/F_N. Thus G is proportional to x²·exp(−sn/x).
-/

open Real

namespace SurfaceFieldAndBandToBand

/-- For v > 0, the scaled surface field yv = √(1 + 2v) − 1 satisfies the voltage balance yv + yv²/2 = v: the oxide drop and the band bending add up to the applied voltage. -/
theorem surface_field_solves_voltage_balance (v yv : ℝ) (hv : 0 < v) (eyv : yv = √(1 + 2 * v) - 1) :
    yv + yv ^ 2 / 2 = v := by
  subst eyv
  grind

/-- For v > 0, the logarithmic slope of the scaled surface field yv = √(1 + 2v) − 1 with respect to the voltage, (v/yv)·d(yv)/dv, equals (1 + yv/2)/(1 + yv). -/
theorem log_slope_of_surface_field_versus_voltage (v yv : ℝ) (hv : 0 < v) (hne : yv ≠ 0) (hne1 : 1 + yv ≠ 0) (eyv : yv = √(1 + 2 * v) - 1) :
    v * deriv (fun v ↦ √(1 + 2 * v) - 1) v / yv = (1 + yv / 2) / (1 + yv) := by
  subst eyv
  have hder : HasDerivAt (fun v ↦ √(1 + 2 * v) - 1) _ v :=
    ((((hasDerivAt_id' _).const_mul 2).const_add 1).sqrt (by positivity)).sub_const 1
  rw [hder.deriv]
  grind

/-- For positive x and sn, the logarithmic slope of the scaled generation rate x²·exp(−sn/x) with respect to the field x equals 2 + sn/x, that is, 2 + F₀/F. -/
theorem log_slope_of_generation_rate_versus_field (x sn : ℝ) (hx : 0 < x) (hsn : 0 < sn) :
    x * deriv (fun x ↦ x ^ 2 * exp ((-sn) / x)) x / (x ^ 2 * exp ((-sn) / x)) = 2 + sn / x := by
  have hder : HasDerivAt (fun x ↦ x ^ 2 * exp ((-sn) / x)) _ x :=
    ((hasDerivAt_id' _).fun_pow 2).fun_mul ((hasDerivAt_const _ (-sn)).fun_div (hasDerivAt_id' _) (by positivity)).exp
  rw [hder.deriv]
  field_simp
  ring

end SurfaceFieldAndBandToBand
